import Mathlib

/-!
# Moment, entropy and energy of dipolar-coupled nuclear spins at high temperature

N like nuclear spins I occupy equivalent sites of a rigid lattice in a magnetic field B. Their Zeeman and dipolar reservoirs share one spin temperature T. The premise is the high-temperature expansion of the logarithm of the partition function, truncated at second order in the Hamiltonian:

lnZ = L0 + Cs·(B² + BL²)/(2·kk·T²).

Here kk is Boltzmann's constant, L0 = N·ln(2I+1), Cs = Nγ²ħ²I(I+1)/(3·kk) is the Curie constant for gyromagnetic ratio γ, and BL is the local field that measures the strength of the dipolar coupling. The free energy is F = −kk·T·lnZ. The total magnetic moment is −∂F/∂B at fixed T, the entropy Sent is −∂F/∂T at fixed B, and the energy is F + T·Sent. B, BL, T, Cs, kk and L0 are taken positive.
-/

open Real

namespace MomentEntropyAndEnergyOfDipolar

/-- The total magnetic moment, the derivative of kk·T·lnZ with respect to B at fixed T for the truncated lnZ, equals Cs·B/T. -/
theorem moment_obeys_curie_law (B BL T Cs kk L0 : ℝ) (hB : 0 < B) (hBL : 0 < BL) (hT : 0 < T) (hCs : 0 < Cs)
    (hkk : 0 < kk) (hL0 : 0 < L0) :
    deriv (fun B ↦ kk * T * (L0 + Cs * (B ^ 2 + BL ^ 2) / (2 * kk * T ^ 2))) B = Cs * B / T := by
  have hder : HasDerivAt (fun B ↦ kk * T * (L0 + Cs * (B ^ 2 + BL ^ 2) / (2 * kk * T ^ 2))) _ B :=
    ((((((hasDerivAt_id' _).fun_pow 2).add_const (BL ^ 2)).const_mul Cs).div_const (2 * kk * T ^ 2)).const_add L0).const_mul (kk * T)
  rw [hder.deriv]
  field_simp
  ring

/-- The entropy, the derivative of kk·T·lnZ with respect to T at fixed B for the truncated lnZ, equals kk·L0 − Cs·(B² + BL²)/(2·T²). -/
theorem entropy_from_truncated_free_energy (B BL T Cs kk L0 Sent : ℝ) (hB : 0 < B) (hBL : 0 < BL) (hT : 0 < T) (hCs : 0 < Cs)
    (hkk : 0 < kk) (hL0 : 0 < L0)
    (eSent : Sent = deriv (fun T ↦ kk * T * (L0 + Cs * (B ^ 2 + BL ^ 2) / (2 * kk * T ^ 2))) T) :
    Sent = kk * L0 - Cs * (B ^ 2 + BL ^ 2) / (2 * T ^ 2) := by
  subst eSent
  have hder : HasDerivAt (fun T ↦ kk * T * (L0 + Cs * (B ^ 2 + BL ^ 2) / (2 * kk * T ^ 2))) _ T :=
    ((hasDerivAt_id' _).const_mul kk).fun_mul (((hasDerivAt_const _ (Cs * (B ^ 2 + BL ^ 2))).fun_div (((hasDerivAt_id' _).fun_pow 2).const_mul (2 * kk)) (by positivity)).const_add L0)
  rw [hder.deriv]
  field_simp
  ring

/-- For the truncated lnZ, the energy, which is the free energy −kk·T·lnZ plus T times the entropy, equals −Cs·(B² + BL²)/T. -/
theorem energy_from_truncated_free_energy (B BL T Cs kk L0 Sent lnZ : ℝ) (hB : 0 < B) (hBL : 0 < BL) (hT : 0 < T) (hCs : 0 < Cs)
    (hkk : 0 < kk) (hL0 : 0 < L0)
    (eSent : Sent = deriv (fun T ↦ kk * T * (L0 + Cs * (B ^ 2 + BL ^ 2) / (2 * kk * T ^ 2))) T)
    (elnZ : lnZ = L0 + Cs * (B ^ 2 + BL ^ 2) / (2 * kk * T ^ 2)) :
    (-kk) * T * lnZ + T * Sent = (-Cs) * (B ^ 2 + BL ^ 2) / T := by
  subst elnZ eSent
  have hder : HasDerivAt (fun T ↦ kk * T * (L0 + Cs * (B ^ 2 + BL ^ 2) / (2 * kk * T ^ 2))) _ T :=
    ((hasDerivAt_id' _).const_mul kk).fun_mul (((hasDerivAt_const _ (Cs * (B ^ 2 + BL ^ 2))).fun_div (((hasDerivAt_id' _).fun_pow 2).const_mul (2 * kk)) (by positivity)).const_add L0)
  rw [hder.deriv]
  field_simp
  ring

end MomentEntropyAndEnergyOfDipolar
